import Mathlib

/-!
# Threshold shift from electron capture in oxide traps

In an n-channel transistor, a gate pulse lets traps in the oxide capture electrons from the channel, which shifts the threshold voltage. The traps have uniform density N_t, are empty before the pulse and release no electron during it. A trap with capture time p fills by a first-order law, so that at time t after the start of the pulse it is filled with probability 1 − exp(−t/p).

The capture time grows exponentially with depth. For the shift, the filling is taken as a sharp front: all traps are filled up to a certain depth, and all deeper ones are empty. The oxide has thickness d, and z and w are the filling depths for two pulse lengths, measured from the channel face. The threshold shift at depth z is (q N_t/ε_ox)(d·z − z²/2), with the elementary charge q and the oxide permittivity ε_ox; the same form holds for w.
-/

open Real

namespace ThresholdShiftFromElectronCaptureIn

/-- The probability that a trap is filled grows in time at the rate exp(−t/p)/p, which is the probability that the trap is still empty divided by its capture time. -/
theorem deriv_filled_probability (t p : ℝ) (ht : 0 < t) (hp : 0 < p) :
    deriv (fun t ↦ 1 - exp ((-t) / p)) t = exp ((-t) / p) / p := by
  have hder : HasDerivAt (fun t ↦ 1 - exp ((-t) / p)) _ t :=
    ((hasDerivAt_id' _).fun_neg.div_const p).exp.const_sub 1
  rw [hder.deriv]
  ring

/-- The difference between the threshold shifts at filling depths z and w, in units of q N_t/ε_ox, is the difference of the depths times the distance from their midpoint to the gate. -/
theorem threshold_shift_difference (z d w : ℝ) (hz : 0 < z) (hd : 0 < d) (hw : 0 < w) :
    d * z - z ^ 2 / 2 - (d * w - w ^ 2 / 2) = (z - w) * (d - (z + w) / 2) := by
  ring

end ThresholdShiftFromElectronCaptureIn
